import Mathlib

/-!
# Layer coverage by growing islands: two symptoms of ignoring overlap

One layer fills a wide, step-free c-plane GaN surface. From time zero, nuclei appear independently and at random at a constant rate J per unit uncovered area, and each grows from zero radius as a disc with constant edge speed v. Adding the disc areas, without correcting for overlap or excluding nuclei on covered ground, gives the wrong coverage (π/3)Jv²t³ = (t/ts)³. This is the mean number of discs over a point, not the probability that the point is covered. Here t is the time, and ts = (3/(πJv²))^(1/3) is the time at which the wrong formula predicts a closed layer. The theorems concern this wrong formula and assume only that ts is positive. For comparison, a closed layer has no island edges left to advance, and a true coverage cannot exceed 1.
-/

open Real

namespace LayerCoverageByGrowingIslandsTwo

/-- At the predicted closing time t = ts, the wrong coverage (t/ts)³ still rises, with time derivative 3/ts. -/
theorem uncorrected_coverage_rate_at_predicted_closure (ts : ℝ) (hts : 0 < ts) :
    deriv (fun t ↦ (t / ts) ^ 3) ts = 3 / ts := by
  have hder : HasDerivAt (fun t ↦ (t / ts) ^ 3) _ ts :=
    ((hasDerivAt_id' _).div_const ts).fun_pow 3
  rw [hder.deriv]
  field_simp
  ring

/-- At t = 2·ts, twice the predicted closing time, the wrong coverage (t/ts)³ equals 8. -/
theorem uncorrected_coverage_eq_eight_at_twice_closure_time (ts : ℝ) (hts : 0 < ts) :
    (2 * ts / ts) ^ 3 = 8 := by
  field_simp
  ring

end LayerCoverageByGrowingIslandsTwo
